import Mathlib

/-!
# Germanium layers densified by ions: sensitivity of the inferred dense thickness and of a predicted thickness to the readings

Germanium layers with equal numbers of atoms per area grow under ion bombardment at R ions per retained atom. Each independently arriving ion rearranges N atoms on average, and one rearrangement removes an atom's whole excess volume. The thickness is then taken to be h = d + b·exp(−RN), where d is the fully dense thickness and b the excess thickness without ions.

Films 0, 1, 2 have R = 0, R₁, 2R₁. With xs = exp(−R₁N), the fraction of atoms never rearranged in film 1, their thicknesses are h₀ = d + b, h₁ = d + b·xs, h₂ = d + b·xs². These give the dense thickness (h₀h₂ − h₁²)/(h₀ − 2h₁ + h₂), with derivatives k0, k2 with respect to h₀, h₂. They also predict h₂ − (h₁ − h₂)²/(h₀ − h₁) for film 3 (R = 3R₁), with derivatives p0, p1, p2 with respect to h₀, h₁, h₂. The variables y0, y1, y2 stand for the reading being varied.
-/

open Real

namespace GermaniumLayersDensifiedByIonsSensitivity

/-- At the model thicknesses, the derivative of the inferred dense thickness with respect to the reading of film 0 is xs²/(1 − xs)². -/
theorem dense_thickness_deriv_wrt_film0 (xs d b k0 : ℝ) (hxs : 0 < xs) (hd : 0 < d) (hb : 0 < b)
    (hne : d + b - 2 * (d + b * xs) + (d + b * xs ^ 2) ≠ 0) (hne1 : (1 - xs) ^ 2 ≠ 0)
    (ek0 : k0 = deriv (fun y0 ↦ (y0 * (d + b * xs ^ 2) - (d + b * xs) ^ 2) / (y0 - 2 * (d + b * xs) + (d + b * xs ^ 2))) (d + b)) :
    k0 = xs ^ 2 / (1 - xs) ^ 2 := by
  subst ek0
  have hder : HasDerivAt (fun y0 ↦ (y0 * (d + b * xs ^ 2) - (d + b * xs) ^ 2) / (y0 - 2 * (d + b * xs) + (d + b * xs ^ 2))) _ (d + b) :=
    (((hasDerivAt_id' _).mul_const (d + b * xs ^ 2)).sub_const ((d + b * xs) ^ 2)).fun_div (((hasDerivAt_id' _).sub_const (2 * (d + b * xs))).add_const (d + b * xs ^ 2)) (by positivity)
  rw [hder.deriv]
  grind

/-- At the model thicknesses, the derivative of the inferred dense thickness with respect to the reading of film 2 is 1/(1 − xs)². -/
theorem dense_thickness_deriv_wrt_film2 (xs d b k2 : ℝ) (hxs : 0 < xs) (hd : 0 < d) (hb : 0 < b)
    (hne : d + b - 2 * (d + b * xs) + (d + b * xs ^ 2) ≠ 0) (hne1 : (1 - xs) ^ 2 ≠ 0)
    (ek2 : k2 = deriv (fun y2 ↦ ((d + b) * y2 - (d + b * xs) ^ 2) / (d + b - 2 * (d + b * xs) + y2)) (d + b * xs ^ 2)) :
    k2 = 1 / (1 - xs) ^ 2 := by
  subst ek2
  have hder : HasDerivAt (fun y2 ↦ ((d + b) * y2 - (d + b * xs) ^ 2) / (d + b - 2 * (d + b * xs) + y2)) _ (d + b * xs ^ 2) :=
    (((hasDerivAt_id' _).const_mul (d + b)).sub_const ((d + b * xs) ^ 2)).fun_div ((hasDerivAt_id' _).const_add (d + b - 2 * (d + b * xs))) (by positivity)
  rw [hder.deriv]
  grind

/-- At the model thicknesses, the derivative of the thickness predicted for film 3 with respect to the reading of film 0 is xs². -/
theorem predicted_thickness_deriv_wrt_film0 (xs d b p0 : ℝ) (hxs : 0 < xs) (hd : 0 < d) (hb : 0 < b) (hne : d + b - (d + b * xs) ≠ 0)
    (ep0 : p0 = deriv (fun y0 ↦ d + b * xs ^ 2 - (d + b * xs - (d + b * xs ^ 2)) ^ 2 / (y0 - (d + b * xs))) (d + b)) :
    p0 = xs ^ 2 := by
  subst ep0
  have hder : HasDerivAt (fun y0 ↦ d + b * xs ^ 2 - (d + b * xs - (d + b * xs ^ 2)) ^ 2 / (y0 - (d + b * xs))) _ (d + b) :=
    ((hasDerivAt_const _ ((d + b * xs - (d + b * xs ^ 2)) ^ 2)).fun_div ((hasDerivAt_id' _).sub_const (d + b * xs)) (by positivity)).const_sub (d + b * xs ^ 2)
  rw [hder.deriv]
  field_simp
  ring

/-- At the model thicknesses, the derivative of the thickness predicted for film 3 with respect to the reading of film 1 is −(2·xs + xs²). -/
theorem predicted_thickness_deriv_wrt_film1 (xs d b p1 : ℝ) (hxs : 0 < xs) (hd : 0 < d) (hb : 0 < b) (hne : d + b - (d + b * xs) ≠ 0)
    (ep1 : p1 = deriv (fun y1 ↦ d + b * xs ^ 2 - (y1 - (d + b * xs ^ 2)) ^ 2 / (d + b - y1)) (d + b * xs)) :
    p1 = -(2 * xs + xs ^ 2) := by
  subst ep1
  have hder : HasDerivAt (fun y1 ↦ d + b * xs ^ 2 - (y1 - (d + b * xs ^ 2)) ^ 2 / (d + b - y1)) _ (d + b * xs) :=
    ((((hasDerivAt_id' _).sub_const (d + b * xs ^ 2)).fun_pow 2).fun_div ((hasDerivAt_id' _).const_sub (d + b)) (by positivity)).const_sub (d + b * xs ^ 2)
  rw [hder.deriv]
  field_simp
  ring

/-- At the model thicknesses, the derivative of the thickness predicted for film 3 with respect to the reading of film 2 is 1 + 2·xs. -/
theorem predicted_thickness_deriv_wrt_film2 (xs d b p2 : ℝ) (hxs : 0 < xs) (hd : 0 < d) (hb : 0 < b) (hne : d + b - (d + b * xs) ≠ 0)
    (ep2 : p2 = deriv (fun y2 ↦ y2 - (d + b * xs - y2) ^ 2 / (d + b - (d + b * xs))) (d + b * xs ^ 2)) :
    p2 = 1 + 2 * xs := by
  subst ep2
  have hder : HasDerivAt (fun y2 ↦ y2 - (d + b * xs - y2) ^ 2 / (d + b - (d + b * xs))) _ (d + b * xs ^ 2) :=
    (hasDerivAt_id' _).fun_sub ((((hasDerivAt_id' _).const_sub (d + b * xs)).fun_pow 2).div_const (d + b - (d + b * xs)))
  rw [hder.deriv]
  field_simp
  ring

end GermaniumLayersDensifiedByIonsSensitivity
